import Mathlib

/-!
# Large-wave-vector tail of the electron–electron cusp: uniform gas and Hooke atom

Electrons at separation u repel with potential lam/u (Hartree atomic units). The following results are taken as premises. A suitably smooth, decaying radial function f₀ + f₁u + f₂u² + f₃u³ + … has the Fourier transform −8πf₁/k⁴ + 96πf₃/k⁶ + … at large wave vector k.

The unpolarized uniform gas has Fermi wave vector kF and density n = kF³/(3π²). Its structure factor S obeys Kimball's relation 1 − S(k) → 8π·lam·n·gz/k⁴, where gz is the spin-averaged pair distribution function at contact, g(0).

In the Hooke atom (two electrons in a harmonic trap), eps is the energy of the relative motion in the singlet ground state. The probability density of the separation vector, divided by its contact value, has the coefficients f₁ = lam and f₃ = 7·lam³/72 − 5·lam·eps/18.
-/

open Real

namespace LargeWaveVectorTailOfThe

/-- For positive k, lam, kF and gz, Kimball's tail 8π·lam·n·gz/k⁴ at density n = kF³/(3π²) equals 8·lam·gz/(3π·kF) times (kF/k)⁴. -/
theorem kimball_tail_in_terms_of_fermi_wave_vector (k lam kF gz : ℝ) (hk : 0 < k) (hlam : 0 < lam) (hkF : 0 < kF) (hgz : 0 < gz) :
    8 * π * lam * (kF ^ 3 / (3 * π ^ 2)) * gz / k ^ 4 = 8 * lam * gz / (3 * π * kF) * (kF / k) ^ 4 := by
  field_simp

/-- For positive lam and eps, with the Hooke atom's f₁ = lam and f₃ = 7·lam³/72 − 5·lam·eps/18, the ratio of the k⁻⁶ coefficient 96πf₃ to the k⁻⁴ coefficient −8πf₁ equals 10·eps/3 − 7·lam²/6. -/
theorem hooke_tail_ratio_of_k6_to_k4_coefficient (lam eps : ℝ) (hlam : 0 < lam) (heps : 0 < eps) (hne : (-8) * π * lam ≠ 0) :
    96 * π * (7 * lam ^ 3 / 72 - 5 * lam * eps / 18) / ((-8) * π * lam) = 10 * eps / 3 - 7 * lam ^ 2 / 6 := by
  field_simp
  ring

end LargeWaveVectorTailOfThe
